import Mathlib

/-!
# Numbers of ortho and para spin states of two identical nuclei

A diatomic molecule contains two identical nuclei. The symbol s is the spin quantum number of one nucleus, usually written I. Physically it is an integer or half-integer; in the theorems it is any positive real number. Each nucleus has d = 2s + 1 spin states, so the pair has d² product states.

The operator Pₛ that exchanges the two spins has trace d, because only the product states with equal magnetic quantum numbers contribute. The projectors (1 ± Pₛ)/2 select the symmetric (ortho) and antisymmetric (para) spin states, and their traces (d² ± d)/2 give the numbers of these states. These counting formulas are taken as premises. The theorems prove the algebraic step that writes them as products in s.
-/

open Real

namespace NumbersOfOrthoAndParaSpin

/-- With d = 2s + 1, the expression (d² + d)/2 for the number of symmetric (ortho) nuclear-spin states equals (s + 1)(2s + 1). -/
theorem ortho_state_count_factored (s : ℝ) (hs : 0 < s) :
    ((2 * s + 1) ^ 2 + (2 * s + 1)) / 2 = (s + 1) * (2 * s + 1) := by
  ring

/-- With d = 2s + 1, the expression (d² − d)/2 for the number of antisymmetric (para) nuclear-spin states equals s(2s + 1). -/
theorem para_state_count_factored (s : ℝ) (hs : 0 < s) :
    ((2 * s + 1) ^ 2 - (2 * s + 1)) / 2 = s * (2 * s + 1) := by
  ring

end NumbersOfOrthoAndParaSpin
